import Mathlib

/-!
# Filling a trench when growth is proportional to accelerator coverage

A rectangular trench of width w, depth d and aspect ratio a = d/w is filled by plating. Each surface advances at v times its accelerator coverage, initially q everywhere (0 < q ≤ 1). The cavity stays rectangular. Accelerator is conserved, the rising floor collecting it from the overtaken walls, until the floor coverage saturates at 1; any surplus then leaves. Accelerator amounts are measured as coverage times cross-sectional length.

At time t the gap between the walls is b = w − 2vqt. Before saturation the floor has height y = (w/2)(w/b − 1) and coverage θ = q(w/b)². In a sufficiently deep trench it saturates at time t* = (w/(2vq))(1 − √q) and height y* = (w/2)(1/√q − 1), then rises at speed v, reaching y_c = w(1/√q − 1/2) when the walls meet. The theorems check identities between these expressions.
-/

open Real

namespace FillingATrenchWhenGrowthIs

/-- With b = w − 2vqt nonzero, the unsaturated floor height y and coverage θ satisfy the growth law dy/dt = vθ. -/
theorem unsaturated_floor_obeys_growth_law (w q v t : ℝ) (hw : 0 < w) (hq : 0 < q) (hv : 0 < v) (ht : 0 < t)
    (hne : w - 2 * v * q * t ≠ 0) :
    deriv (fun t ↦ w / 2 * (w / (w - 2 * v * q * t) - 1)) t = v * q * (w / (w - 2 * v * q * t)) ^ 2 := by
  have hder : HasDerivAt (fun t ↦ w / 2 * (w / (w - 2 * v * q * t) - 1)) _ t :=
    (((hasDerivAt_const _ w).fun_div (((hasDerivAt_id' _).const_mul (2 * v * q)).const_sub w) hne).sub_const 1).const_mul (w / 2)
  rw [hder.deriv]
  field_simp
  ring

/-- With b = w − 2vqt nonzero, the amount θb on the unsaturated floor changes at the rate 2q·dy/dt at which it collects accelerator from the two walls. -/
theorem floor_accelerator_balance (w q v t : ℝ) (hw : 0 < w) (hq : 0 < q) (hv : 0 < v) (ht : 0 < t)
    (hne : w - 2 * v * q * t ≠ 0) :
    deriv (fun t ↦ q * (w / (w - 2 * v * q * t)) ^ 2 * (w - 2 * v * q * t)) t = 2 * q * deriv (fun t ↦ w / 2 * (w / (w - 2 * v * q * t) - 1)) t := by
  have hder1 : HasDerivAt (fun t ↦ q * (w / (w - 2 * v * q * t)) ^ 2 * (w - 2 * v * q * t)) _ t :=
    ((((hasDerivAt_const _ w).fun_div (((hasDerivAt_id' _).const_mul (2 * v * q)).const_sub w) hne).fun_pow 2).const_mul q).fun_mul (((hasDerivAt_id' _).const_mul (2 * v * q)).const_sub w)
  have hder2 : HasDerivAt (fun t ↦ w / 2 * (w / (w - 2 * v * q * t) - 1)) _ t :=
    (((hasDerivAt_const _ w).fun_div (((hasDerivAt_id' _).const_mul (2 * v * q)).const_sub w) hne).sub_const 1).const_mul (w / 2)
  rw [hder1.deriv, hder2.deriv]
  grind

/-- The amount θb on the unsaturated floor equals q(w + 2y), the amount initially on the floor and on the two wall strips of height y. -/
theorem floor_amount_eq_initial_plus_overtaken_walls (w q b : ℝ) (hw : 0 < w) (hq : 0 < q) (hb : 0 < b) :
    q * (w / b) ^ 2 * b = q * (w + 2 * (w / 2 * (w / b - 1))) := by
  field_simp
  ring

/-- With b = w − 2vqt nonzero, the unsaturated floor coverage satisfies b·dθ/dt = 4qvθ. -/
theorem unsaturated_floor_coverage_rate (w q v t : ℝ) (hw : 0 < w) (hq : 0 < q) (hv : 0 < v) (ht : 0 < t)
    (hne : w - 2 * v * q * t ≠ 0) :
    (w - 2 * v * q * t) * deriv (fun t ↦ q * (w / (w - 2 * v * q * t)) ^ 2) t = 4 * q * v * q * (w / (w - 2 * v * q * t)) ^ 2 := by
  have hder : HasDerivAt (fun t ↦ q * (w / (w - 2 * v * q * t)) ^ 2) _ t :=
    (((hasDerivAt_const _ w).fun_div (((hasDerivAt_id' _).const_mul (2 * v * q)).const_sub w) hne).fun_pow 2).const_mul q
  rw [hder.deriv]
  grind

/-- As a function of the gap b > 0, the unsaturated floor height satisfies dy/db = −(w + 2y)/(2b). -/
theorem floor_height_derivative_wrt_gap (w b : ℝ) (hw : 0 < w) (hb : 0 < b) :
    deriv (fun b ↦ w / 2 * (w / b - 1)) b = (-(w + 2 * (w / 2 * (w / b - 1)))) / (2 * b) := by
  have hder : HasDerivAt (fun b ↦ w / 2 * (w / b - 1)) _ b :=
    (((hasDerivAt_const _ w).fun_div (hasDerivAt_id' _) (by positivity)).sub_const 1).const_mul (w / 2)
  rw [hder.deriv]
  ring

/-- The unsaturated floor height meets the initial condition y = 0 at b = w. -/
theorem floor_height_zero_at_initial_gap (w : ℝ) (hw : 0 < w) :
    w / 2 * (w / w - 1) = 0 := by
  field_simp
  ring

/-- At the saturation time t*, the gap w − 2vqt* equals w√q. -/
theorem gap_at_saturation_time (w q v : ℝ) (hw : 0 < w) (hq : 0 < q) (hv : 0 < v) :
    w - 2 * v * q * (w / (2 * v * q) * (1 - √q)) = w * √q := by
  field_simp
  ring

/-- The rate 2qv at which the saturated floor collects accelerator, minus the rate of change db/dt of its capacity, gives the surplus rate 4qv. -/
theorem saturated_floor_surplus_rate (w q v t : ℝ) (hw : 0 < w) (hq : 0 < q) (hv : 0 < v) (ht : 0 < t) :
    2 * q * v - deriv (fun t ↦ w - 2 * v * q * t) t = 4 * q * v := by
  have hder : HasDerivAt (fun t ↦ w - 2 * v * q * t) _ t :=
    ((hasDerivAt_id' _).const_mul (2 * v * q)).const_sub w
  rw [hder.deriv]
  ring

/-- The amount q(w + 2y_c) initially on the floor and on the two walls below the closure height y_c equals 2w√q. -/
theorem initial_accelerator_below_closure_height (w q : ℝ) (hw : 0 < w) (hq : 0 < q) :
    q * (w + 2 * w * (1 / √q - 1 / 2)) = 2 * w * √q := by
  field_simp
  rw [Real.sq_sqrt (by positivity)]
  ring

/-- At the gap b = w/(1 + 2a), the expression for the unsaturated floor height equals the trench depth aw. -/
theorem unsaturated_floor_height_eq_depth_at_gap (w a : ℝ) (hw : 0 < w) (ha : 0 < a) :
    w / 2 * (w / (w / (1 + 2 * a)) - 1) = a * w := by
  field_simp
  ring

/-- Narrowing at the rate 2vq, the gap takes the time aw/(vq(1 + 2a)) to go from w to w/(1 + 2a), its value when a still unsaturated floor reaches the mouth. -/
theorem fill_time_before_saturation (w q v a : ℝ) (hw : 0 < w) (hq : 0 < q) (hv : 0 < v) (ha : 0 < a) :
    (w - w / (1 + 2 * a)) / (2 * v * q) = a * w / (v * q * (1 + 2 * a)) := by
  field_simp
  ring

/-- The saturation time t* plus the time (d − y*)/v to rise from y* to the mouth at speed v equals (d + (w/2)(1/√q − 1)²)/v. -/
theorem fill_time_after_saturation (w q v d : ℝ) (hw : 0 < w) (hq : 0 < q) (hv : 0 < v) (hd : 0 < d) :
    w / (2 * v * q) * (1 - √q) + (d - w / 2 * (1 / √q - 1)) / v = (d + w / 2 * (1 / √q - 1) ^ 2) / v := by
  grind

end FillingATrenchWhenGrowthIs
